import Mathlib

/-!
# The one-disc model of emission from a cylindrical thermal spike

An ion deposits energy Fs per length on a line normal to a flat, thermally insulating surface. Heat capacity per volume cs and thermal diffusivity Ds are constant; the background temperature is zero. At time t and distance r from the line, the temperature is the Gaussian Fs/(4π·cs·Ds·t)·exp(−r²/(4·Ds·t)). The model replaces it by a uniform disc of equal energy and second moment, with area 8π·Ds·t and temperature Td. At temperature T the surface emits Js·exp(−Th/T) atoms per area and time, where Th is the activation energy divided by Boltzmann's constant. The disc cools to Th at time taus (also written ts) and emits at the rate 8π·Ds·Js·t·exp(−t/taus), whose time integral is the yield. A cluster of n atoms, each depositing Fs, deposits n·Fs. An initial radius Rs adds π·Rs² to the disc's area and multiplies its yield by (1+u)·exp(−u), where u = Rs²/(8·Ds·taus).
-/

open Real

namespace TheOneDiscModelOfEmission

/-- For the disc temperature Td = Fs/(8π·Ds·cs·t) and the cooling time taus = Fs/(8π·Ds·cs·Th), the ratio Th/Td equals t/taus. -/
theorem activation_exponent_eq_reduced_time (t Ds Fs cs Th Td taus : ℝ) (ht : 0 < t) (hDs : 0 < Ds) (hFs : 0 < Fs) (hcs : 0 < cs)
    (hTh : 0 < Th) (eTd : Td = Fs / (8 * π * Ds * cs * t))
    (etaus : taus = Fs / (8 * π * Ds * cs * Th)) :
    Th / Td = t / taus := by
  subst etaus eTd
  field_simp

/-- The time-dependent factor t·exp(−t/ts) of the disc's emission rate has the derivative (1 − t/ts)·exp(−t/ts) with respect to t. -/
theorem disc_emission_rate_time_factor_deriv (t ts : ℝ) (ht : 0 < t) (hts : 0 < ts) :
    deriv (fun t ↦ t * exp ((-t) / ts)) t = (1 - t / ts) * exp ((-t) / ts) := by
  have hder : HasDerivAt (fun t ↦ t * exp ((-t) / ts)) _ t :=
    (hasDerivAt_id' _).fun_mul ((hasDerivAt_id' _).fun_neg.div_const ts).exp
  rw [hder.deriv]
  ring

/-- With the cooling time taus = Fs/(8π·Ds·cs·Th), the expression 8π·Ds·Js·taus² for the disc's yield equals Js·Fs²/(8π·Ds·cs²·Th²), which is quadratic in the deposited energy per length. -/
theorem disc_yield_expression_quadratic_in_deposited_energy (Ds Fs cs Th Js taus : ℝ) (hDs : 0 < Ds) (hFs : 0 < Fs) (hcs : 0 < cs) (hTh : 0 < Th)
    (hJs : 0 < Js) (etaus : taus = Fs / (8 * π * Ds * cs * Th)) :
    8 * π * Ds * Js * taus ^ 2 = Js * Fs ^ 2 / (8 * π * Ds * cs ^ 2 * Th ^ 2) := by
  subst etaus
  field_simp

/-- On the axis r = 0, the Gaussian temperature is twice the disc temperature at the same time. -/
theorem gaussian_axis_temperature_eq_twice_disc_temperature (t Ds Fs cs Td : ℝ) (ht : 0 < t) (hDs : 0 < Ds) (hFs : 0 < Fs) (hcs : 0 < cs)
    (eTd : Td = Fs / (8 * π * Ds * cs * t)) :
    Fs / (4 * π * cs * Ds * t) * exp ((-0 ^ 2) / (4 * Ds * t)) = 2 * Td := by
  subst eTd
  simp
  ring

/-- The Gaussian temperature for the energy n·Fs per length, at distance r and time t, equals that for the energy Fs per length at distance r/√n and time t/n. -/
theorem gaussian_temperature_scaling_with_cluster_size (r t Ds Fs cs n : ℝ) (hr : 0 < r) (ht : 0 < t) (hDs : 0 < Ds) (hFs : 0 < Fs)
    (hcs : 0 < cs) (hn : 0 < n) :
    n * Fs / (4 * π * cs * Ds * t) * exp ((-r ^ 2) / (4 * Ds * t)) = Fs / (4 * π * cs * Ds * (t / n)) * exp ((-(r / √n) ^ 2) / (4 * Ds * (t / n))) := by
  grind

/-- For a disc of initial radius Rs, the ratio of Th to the temperature Fs/(cs·(π·Rs² + 8π·Ds·t)) equals Rs²/(8·Ds·taus) + t/taus. Here taus = Fs/(8π·Ds·cs·Th) is the cooling time for zero initial radius. -/
theorem activation_exponent_with_initial_radius (t Ds Fs cs Th Rs taus : ℝ) (ht : 0 < t) (hDs : 0 < Ds) (hFs : 0 < Fs) (hcs : 0 < cs)
    (hTh : 0 < Th) (hRs : 0 < Rs) (etaus : taus = Fs / (8 * π * Ds * cs * Th)) :
    Th * cs * (π * Rs ^ 2 + 8 * π * Ds * t) / Fs = Rs ^ 2 / (8 * Ds * taus) + t / taus := by
  subst etaus
  field_simp

/-- For u > 0, the yield factor (1 + u)·exp(−u) of a disc with finite initial radius has the derivative −u·exp(−u) with respect to u. -/
theorem initial_radius_yield_factor_deriv (u : ℝ) (hu : 0 < u) :
    deriv (fun u ↦ (1 + u) * exp (-u)) u = (-u) * exp (-u) := by
  have hder : HasDerivAt (fun u ↦ (1 + u) * exp (-u)) _ u :=
    ((hasDerivAt_id' _).const_add 1).fun_mul (hasDerivAt_id' _).fun_neg.exp
  rw [hder.deriv]
  ring

end TheOneDiscModelOfEmission
